import Mathlib

/-!
# Bending and surface error of a flat resonant scanning mirror

A thin, undamped square mirror with free edges and zero Poisson ratio obeys the linear Kirchhoff plate equation. Driven along its centre line, it oscillates at frequency ff with zero-to-peak mechanical angle tht. It has side DD, thickness tt, density rr, Young's modulus EE and flexural rigidity EE·tt³/12. With u the distance from the axis divided by DD/2, the displacement amplitude is tht·(DD/2)·Z(u), where d⁴Z/du⁴ = LamS·Z. LamS is the dimensionless inertial load, and b its fourth root. To first order, Z = u + LamS·g/120 with g = u⁵−10u³+20u². The factor q stands for the rms of g over 0≤u≤1 after removing its best-fitting multiple of u. Light of wavelength lm fills the mirror at near-normal incidence. The far-field scan holds NN = 4·tht·DD/(KK·lm) spots of angular width KK·lm/DD, where KK fixes the width convention.
-/

open Real

namespace BendingAndSurfaceErrorOfA

/-- The inertial load, defined as rr·tt·(2π·ff)²·(DD/2)⁴ divided by the flexural rigidity, equals 3π²·rr·ff²·DD⁴/(EE·tt²). -/
theorem inertial_load_in_terms_of_frequency_and_side (DD tt EE rr ff LamS : ℝ) (hDD : 0 < DD) (htt : 0 < tt) (hEE : 0 < EE) (hrr : 0 < rr)
    (hff : 0 < ff)
    (eLamS : LamS = rr * tt * (2 * π * ff) ^ 2 * (DD / 2) ^ 4 / (EE * tt ^ 3 / 12)) :
    LamS = 3 * π ^ 2 * rr * ff ^ 2 * DD ^ 4 / (EE * tt ^ 2) := by
  subst eLamS
  field_simp
  ring

/-- For u > 0, the square of the first-order bending polynomial g expands to u¹⁰ − 20u⁸ + 40u⁷ + 100u⁶ − 400u⁵ + 400u⁴. -/
theorem bending_polynomial_square_expansion (u g : ℝ) (hu : 0 < u) (eg : g = u ^ 5 - 10 * u ^ 3 + 20 * u ^ 2) :
    g ^ 2 = u ^ 10 - 20 * u ^ 8 + 40 * u ^ 7 + 100 * u ^ 6 - 400 * u ^ 5 + 400 * u ^ 4 := by
  subst eg
  ring

/-- With the inertial load written out, the first-order expression q·LamS·tht·(DD/2)/120 for the rms surface error at a turning point equals (π²q/80)·rr·ff²·tht·DD⁵/(EE·tt²). -/
theorem rms_surface_error_in_terms_of_plate_parameters (q DD tt EE rr ff tht LamS : ℝ) (hq : 0 < q) (hDD : 0 < DD) (htt : 0 < tt) (hEE : 0 < EE)
    (hrr : 0 < rr) (hff : 0 < ff) (htht : 0 < tht)
    (eLamS : LamS = rr * tt * (2 * π * ff) ^ 2 * (DD / 2) ^ 4 / (EE * tt ^ 3 / 12)) :
    q * LamS * tht * (DD / 2) / 120 = π ^ 2 * q / 80 * rr * ff ^ 2 * tht * DD ^ 5 / (EE * tt ^ 2) := by
  subst eLamS
  field_simp
  ring

/-- At the amplitude NN·KK·lm/(4·DD) needed for NN spots, the first-order expression for the rms surface error divided by the wavelength equals (π²q/320)·KK·rr·DD⁴·NN·ff²/(EE·tt²), which does not contain the wavelength. -/
theorem surface_error_per_wavelength_in_terms_of_spot_count (q DD tt EE rr ff lm KK NN : ℝ) (hq : 0 < q) (hDD : 0 < DD) (htt : 0 < tt) (hEE : 0 < EE)
    (hrr : 0 < rr) (hff : 0 < ff) (hlm : 0 < lm) (hKK : 0 < KK) (hNN : 0 < NN) :
    q * (rr * tt * (2 * π * ff) ^ 2 * (DD / 2) ^ 4 / (EE * tt ^ 3 / 12)) * (NN * KK * lm / (4 * DD)) * (DD / 2) / 120 / lm = π ^ 2 * q / 320 * KK * rr * DD ^ 4 * NN * ff ^ 2 / (EE * tt ^ 2) := by
  field_simp
  ring

/-- For b > 0 with 1 + cos b·cosh b ≠ 0, the closed-form expression for the shape Z, not expanded in the load, vanishes on the axis u = 0. This is stated as 1 + Z(0) = 1. -/
theorem unexpanded_shape_vanishes_on_axis (b : ℝ) (hb : 0 < b) (hne : 2 * b * (1 + cos b * cosh b) ≠ 0) :
    1 + ((sinh (b * 0) + sin (b * 0)) / (2 * b) + (sin b * cosh b - cos b * sinh b) / (2 * b * (1 + cos b * cosh b)) * (cosh (b * 0) - cos (b * 0)) + (-sin b) * sinh b / (2 * b * (1 + cos b * cosh b)) * (sinh (b * 0) - sin (b * 0))) = 1 := by
  norm_num

end BendingAndSurfaceErrorOfA
